import Mathlib

/-!
# Ion momentum and energy balance in a magnetic presheath

A steady plasma of cold, singly charged ions and Boltzmann electrons flows to a flat target in a uniform, oblique magnetic field. The planar presheath is quasineutral, without collisions or ionization. The x axis points into the target, z lies along the surface in the plane of x and the field, and y is perpendicular to both. s is the sine of the angle between field and surface, and cs = √(1 − s²) its cosine. vx, vy and vz are the ion velocity components, taken as positive, and dvx, dvy and dvz their derivatives with respect to x, as given by the ion momentum equations. W = eB/m is the ion gyrofrequency and b = √(kTₑ/m) the Bohm speed, with ion mass m, field strength B and electron temperature Tₑ. vx differs from b.
-/

open Real

namespace IonMomentumAndEnergyBalanceIn

/-- The x-derivatives of the ion velocity components normal to the target and along z are related by s·(1 − b²/vx²)·dvx = −cs·dvz. This is the ion momentum balance along the magnetic field, with the electric force included through the b² term. -/
theorem ion_momentum_balance_along_magnetic_field (s vx vy b W cs dvx dvz : ℝ) (hs : 0 < s) (hvx : 0 < vx) (hvy : 0 < vy) (hb : 0 < b)
    (hW : 0 < W) (hne : vx - b ^ 2 / vx ≠ 0) (ecs : cs = √(1 - s ^ 2))
    (edvx : dvx = W * cs * vy / (vx - b ^ 2 / vx)) (edvz : dvz = (-W) * s * vy / vx) :
    s * (1 - b ^ 2 / vx ^ 2) * dvx = (-cs) * dvz := by
  subst edvz edvx ecs
  grind

/-- The ion kinetic energy per unit mass changes with x at the rate b²·dvx/vx, which is the electric force per unit ion mass. -/
theorem ion_kinetic_energy_gradient_eq_electric_force (s vx vy vz b W cs dvx dvy dvz : ℝ) (hs : 0 < s) (hvx : 0 < vx) (hvy : 0 < vy)
    (hvz : 0 < vz) (hb : 0 < b) (hW : 0 < W) (hne : vx - b ^ 2 / vx ≠ 0)
    (ecs : cs = √(1 - s ^ 2)) (edvx : dvx = W * cs * vy / (vx - b ^ 2 / vx))
    (edvy : dvy = W * (s * vz - cs * vx) / vx) (edvz : dvz = (-W) * s * vy / vx) :
    vx * dvx + vy * dvy + vz * dvz = b ^ 2 * dvx / vx := by
  subst edvz edvy edvx ecs
  grind

end IonMomentumAndEnergyBalanceIn
